import Mathlib

/-!
# Phases under pressure: the pressure window and a quadratic compression model

Phases of one composition are compared at zero temperature by their enthalpy, energy plus pressure times volume, with energies and volumes per atom.

The first theorem concerns an open, a middle and a compact phase, each of fixed volume. Here a is the volume of the open phase minus that of the middle one, and b the volume of the middle phase minus that of the compact one. The energies of the middle and compact phases, counted from the open phase, are d and ec. The open and middle phases have equal enthalpy at pressure d / a, the middle and compact phases at (ec - d) / b.

The other two concern one compressible phase with relaxed volume w0, bulk modulus kk at zero pressure, and pressure p. Its energy at volume w, counted from the relaxed state, is taken as kk (w - w0)² / (2 w0).
-/

open Real

namespace PhasesUnderPressureThePressureWindow

/-- The crossing pressure of the middle and compact phases minus that of the open and middle phases equals (a + b) / (a b) times an energy difference. This difference is the energy on the straight line from the open to the compact phase, taken at the middle phase's volume, minus the energy d of the middle phase. -/
theorem pressure_window_width_eq (a b d ec : ℝ) (ha : 0 < a) (hb : 0 < b) (hd : 0 < d) (hec : 0 < ec) :
    (ec - d) / b - d / a = (a + b) / (a * b) * (ec * a / (a + b) - d) := by
  field_simp
  ring

/-- In the quadratic model, the derivative of energy plus p w with respect to the volume w, at fixed pressure p, is zero at w = w0 (1 - p / kk). -/
theorem deriv_enthalpy_eq_zero_at_compressed_volume (w0 kk p : ℝ) (hw0 : 0 < w0) (hkk : 0 < kk) (hp : 0 < p) :
    deriv (fun w ↦ kk * (w - w0) ^ 2 / (2 * w0) + p * w) (w0 * (1 - p / kk)) = 0 := by
  have hder : HasDerivAt (fun w ↦ kk * (w - w0) ^ 2 / (2 * w0) + p * w) _ (w0 * (1 - p / kk)) :=
    (((((hasDerivAt_id' _).sub_const w0).fun_pow 2).const_mul kk).div_const (2 * w0)).fun_add ((hasDerivAt_id' _).const_mul p)
  rw [hder.deriv]
  grind

/-- At the volume w0 (1 - p / kk), the enthalpy of the quadratic model, counted from the relaxed energy, equals p w0 - p² w0 / (2 kk). -/
theorem enthalpy_at_compressed_volume (w0 kk p : ℝ) (hw0 : 0 < w0) (hkk : 0 < kk) (hp : 0 < p) :
    kk * (w0 * (1 - p / kk) - w0) ^ 2 / (2 * w0) + p * (w0 * (1 - p / kk)) = p * w0 - p ^ 2 * w0 / (2 * kk) := by
  field_simp
  ring

end PhasesUnderPressureThePressureWindow
